import Mathlib

/-!
# Nuclear motion in a one-electron atom: dipole operator and emission rate

A spinless, nonrelativistic electron of mass m1 and charge −e is bound by the Coulomb force to a point nucleus of mass m2 and charge Zs·e. The real numbers xe and xn are the electron and nuclear coordinates along one Cartesian axis. Xc = (m1·xe + m2·xn)/(m1 + m2) is the centre-of-mass coordinate, and xe − xn is the relative coordinate. The dipole component along this axis, divided by e, is −xe + Zs·xn.

The variable w is the mass ratio m1/m2; w = 0 means a fixed nucleus. Nuclear motion multiplies the transition dipole element by 1 + Zs·w and divides the transition frequency by 1 + w. In the electric dipole approximation the spontaneous emission rate is proportional to the frequency cubed times the dipole element squared. Its ratio to the fixed-nucleus rate is therefore (1 + Zs·w)²/(1 + w)³, an expression taken as given here.
-/

open Real

namespace NuclearMotionInAOneElectron

/-- The electron coordinate equals the centre-of-mass coordinate plus the relative coordinate divided by 1 + m1/m2. -/
theorem electron_coordinate_from_centre_of_mass_and_relative (m1 m2 xe xn Xc : ℝ) (hm1 : 0 < m1) (hm2 : 0 < m2)
    (eXc : Xc = (m1 * xe + m2 * xn) / (m1 + m2)) :
    Xc + (xe - xn) / (1 + m1 / m2) = xe := by
  subst eXc
  field_simp
  ring

/-- The nuclear coordinate equals the centre-of-mass coordinate minus (m1/m2)/(1 + m1/m2) times the relative coordinate. -/
theorem nuclear_coordinate_from_centre_of_mass_and_relative (m1 m2 xe xn Xc : ℝ) (hm1 : 0 < m1) (hm2 : 0 < m2)
    (eXc : Xc = (m1 * xe + m2 * xn) / (m1 + m2)) :
    Xc - m1 / m2 * (xe - xn) / (1 + m1 / m2) = xn := by
  subst eXc
  field_simp
  ring

/-- The dipole component of electron and nucleus, divided by e, equals Zs − 1 times the centre-of-mass coordinate minus (1 + Zs·m1/m2)/(1 + m1/m2) times the relative coordinate. -/
theorem dipole_splits_into_centre_of_mass_and_relative_terms (Zs m1 m2 xe xn Xc : ℝ) (hZs : 0 < Zs) (hm1 : 0 < m1) (hm2 : 0 < m2)
    (eXc : Xc = (m1 * xe + m2 * xn) / (m1 + m2)) :
    (-xe) + Zs * xn = (Zs - 1) * Xc - (1 + Zs * m1 / m2) / (1 + m1 / m2) * (xe - xn) := by
  subst eXc
  field_simp
  ring

/-- The derivative of the emission rate ratio (1 + Zs·w)²/(1 + w)³ with respect to the mass ratio w equals 2·Zs − 3 at w = 0. -/
theorem emission_rate_ratio_slope_at_zero_mass_ratio (Zs : ℝ) (hZs : 0 < Zs) (hne : (1 + 0) ^ 3 ≠ 0) :
    deriv (fun w ↦ (1 + Zs * w) ^ 2 / (1 + w) ^ 3) 0 = 2 * Zs - 3 := by
  have hder : HasDerivAt (fun w ↦ (1 + Zs * w) ^ 2 / (1 + w) ^ 3) _ 0 :=
    ((((hasDerivAt_id' _).const_mul Zs).const_add 1).fun_pow 2).fun_div (((hasDerivAt_id' _).const_add 1).fun_pow 3) (by positivity)
  rw [hder.deriv]
  ring

end NuclearMotionInAOneElectron
